import Mathlib

/-!
# Division of air flow between a plate-fin heat sink and its bypass

A steady, incompressible volume flow V (vv) in a duct divides into Vs through a laminar plate-fin heat sink and Vb = V − Vs through the clearance above it. The two paths exchange no air and have the same pressure drop.

In the basic model the sink's drop is a·Vs and the bypass's is b·Vb². With the reduced flow x = bV/a (xx) and the sink's share σ = Vs/V, equal drops mean σ = x(1 − σ)².

The extended model adds sink inertia and viscous bypass friction: a·Vs + d·Vs² = c·Vb + b·Vb². This gives the quadratic (b − d)Vs² − (a + c + 2bV)Vs + (c + bV)V = 0. Here aa and dd are the sink's linear and quadratic coefficients a and d; cc and bb are the bypass's linear and quadratic coefficients c and b. All variables are positive.
-/

open Real

namespace DivisionOfAirFlowBetweenA

/-- For every reduced flow x > 0, the share σ = 4x/(1 + √(1 + 4x))² satisfies the basic model's pressure balance σ = x(1 − σ)². -/
theorem sink_share_formula_satisfies_pressure_balance (xx : ℝ) (hxx : 0 < xx) :
    4 * xx / (1 + √(1 + 4 * xx)) ^ 2 = xx * (1 - 4 * xx / (1 + √(1 + 4 * xx)) ^ 2) ^ 2 := by
  grind

/-- The discriminant (a + c + 2bV)² − 4(b − d)(c + bV)V of the extended model's quadratic for the sink flow equals (a + c)² + 4abV + 4dV(c + bV). -/
theorem extended_model_discriminant_eq_sum (aa bb cc dd vv : ℝ) (haa : 0 < aa) (hbb : 0 < bb) (hcc : 0 < cc) (hdd : 0 < dd)
    (hvv : 0 < vv) :
    (aa + cc + 2 * bb * vv) ^ 2 - 4 * (bb - dd) * (cc + bb * vv) * vv = (aa + cc) ^ 2 + 4 * aa * bb * vv + 4 * dd * vv * (cc + bb * vv) := by
  ring

end DivisionOfAirFlowBetweenA
